import Mathlib

/-!
# Kramers-Kronig integrands for the energy-loss function

A Kramers-Kronig relation gives the real part of 1/ε, where ε is the dielectric function of a medium, from the loss function Im(−1/ε), known from electron energy-loss spectra. In the first theorem, x is the fixed energy at which the real part is sought and y is the integration energy.

The second theorem concerns a medium with one damped oscillator, ε(E) = 1 + P²/(B² − E² − iGE), where E is the energy loss, P the plasma energy, B the oscillator energy and G the damping, also an energy. Here a is the fixed energy and x the integration energy. DA and DS are the values of (B² + P² − E²)² + G²E² at E = a and E = x. Ls = P²Gx/DS is the loss function at x, and P²Ga/DA is the loss function at a.
-/

open Real

namespace KramersKronigIntegrandsForTheEnergy

/-- The kernels 1/(y − x) and 1/(y + x), which come from the positive and negative halves of the energy axis, add up to 2y/(y² − x²). -/
theorem kramers_kronig_kernel_sum (x y : ℝ) (hx : 0 < x) (hy : 0 < y) (hne : y - x ≠ 0) (hne1 : y ^ 2 - x ^ 2 ≠ 0) :
    1 / (y - x) + 1 / (y + x) = 2 * y / (y ^ 2 - x ^ 2) := by
  field_simp
  ring

/-- For the loss function of a single damped oscillator, the difference between energy times loss function at x and at a, divided by x² − a², equals P²G((B² + P²)² − a²x²)/(DS·DA). The factor x² − a² has cancelled from the denominator. -/
theorem subtracted_integrand_of_damped_oscillator (x a P B G DA DS Ls : ℝ) (hx : 0 < x) (ha : 0 < a) (hP : 0 < P) (hB : 0 < B) (hG : 0 < G)
    (hne : DS ≠ 0) (hne1 : x ^ 2 - a ^ 2 ≠ 0) (hne2 : DA ≠ 0) (hne3 : DS * DA ≠ 0)
    (eDA : DA = (B ^ 2 + P ^ 2 - a ^ 2) ^ 2 + G ^ 2 * a ^ 2)
    (eDS : DS = (B ^ 2 + P ^ 2 - x ^ 2) ^ 2 + G ^ 2 * x ^ 2) (eLs : Ls = P ^ 2 * G * x / DS) :
    (x * Ls - a * P ^ 2 * G * a / DA) / (x ^ 2 - a ^ 2) = P ^ 2 * G * ((B ^ 2 + P ^ 2) ^ 2 - a ^ 2 * x ^ 2) / (DS * DA) := by
  subst eLs eDS eDA
  field_simp
  ring

end KramersKronigIntegrandsForTheEnergy
